import Mathlib

/-!
# Normal-mode splitting in cavity optomechanics beyond the rotating-wave approximation: two identities

A damped membrane mode couples at rate g to one cavity mode, driven on the red sideband; the motion is linearized about the steady state. W is the membrane's ring-down angular frequency, and d = (κ − γ)/4 is the damping imbalance, where κ and γ are the energy decay rates of cavity and membrane. For a mode varying as exp(−iωt), put w = ω + i(κ + γ)/4. The eigenvalue condition is

[(w − W)² + d²][(w + W)² + d²] = 4g²W²,

or equivalently (w² − W² + d²)² = 4W²(g² − d²). The rotating-wave approximation replaces the second bracket, (w + W)² + d², by 4W². The symbol x denotes the frequency offset w − W. Below, x is real, W > 0 and d > 0 (that is, κ > γ).
-/

open Real

namespace NormalModeSplittingInCavityOptomechanics

/-- For a real offset x = w − W, the second bracket of the eigenvalue condition, (x + 2W)² + d², equals its rotating-wave value 4W² times the factor 1 + x/W + (x² + d²)/(4W²). -/
theorem second_bracket_eq_rotating_wave_value_times_factor (W d x : ℝ) (hW : 0 < W) (hd : 0 < d) :
    (x + 2 * W) ^ 2 + d ^ 2 = 4 * W ^ 2 * (1 + x / W + (x ^ 2 + d ^ 2) / (4 * W ^ 2)) := by
  field_simp
  ring

/-- At the coupling g = g_max = (W² + d²)/(2W), one has (W² − d²)² = 4W²(g² − d²), which is the eigenvalue condition with w = 0. -/
theorem zero_solves_eigenvalue_condition_at_g_max (W d : ℝ) (hW : 0 < W) (hd : 0 < d) :
    (W ^ 2 - d ^ 2) ^ 2 = 4 * W ^ 2 * (((W ^ 2 + d ^ 2) / (2 * W)) ^ 2 - d ^ 2) := by
  field_simp
  ring

end NormalModeSplittingInCavityOptomechanics
